import Mathlib

/-!
# Wulff shape of a boron nitride nucleus with zigzag edges

A large, flat boron nitride nucleus on nickel has only vacancy-free zigzag edges, with three equivalent directions each for N and B termination. Its equilibrium shape is a hexagon with alternating sides for |xi| < 1/3. The N- and B-terminated sides have lengths lN and lB and lie at distances hN and hB from the centre.

The sum of the nitrogen and boron chemical potentials is fixed. The edge energies per length are g(1 − xi) for N and g(1 + xi) for B, where g is their common value at the nitrogen chemical potential μ* at which they are equal. With μ_N the nitrogen chemical potential and a the lattice constant, xi = (μ_N − μ*)/(3·a·g). The Wulff figure is the hexagon whose distances hN and hB are set equal to these edge energies.
-/

open Real

namespace WulffShapeOfABoronNitride

/-- For positive xi, the N-terminated sides make up the fraction (1 + 3·xi)/2 of the perimeter of the Wulff hexagon. -/
theorem nitrogen_terminated_fraction_of_perimeter (g xi : ℝ) (hg : 0 < g) (hxi : 0 < xi)
    (hne : 2 * (2 * (g * (1 + xi)) - g * (1 - xi)) / √3 + 2 * (2 * (g * (1 - xi)) - g * (1 + xi)) / √3 ≠ 0) :
    2 * (2 * (g * (1 + xi)) - g * (1 - xi)) / √3 / (2 * (2 * (g * (1 + xi)) - g * (1 - xi)) / √3 + 2 * (2 * (g * (1 - xi)) - g * (1 + xi)) / √3) = (1 + 3 * xi) / 2 := by
  field_simp
  ring

/-- The area of an equilateral triangle of side lN + 2·lB, less three equilateral corner triangles of side lB, equals 3(hN·lN + hB·lB)/2, the summed area of the six triangles that join the hexagon's centre to its sides. -/
theorem truncated_triangle_area_eq_sum_over_sides (hN hB lB lN : ℝ) (hhN : 0 < hN) (hhB : 0 < hB) (elB : lB = 2 * (2 * hN - hB) / √3)
    (elN : lN = 2 * (2 * hB - hN) / √3) :
    √3 / 4 * ((lN + 2 * lB) ^ 2 - 3 * lB ^ 2) = 3 * (hN * lN + hB * lB) / 2 := by
  subst elN elB
  field_simp
  ring

/-- For positive xi, the area formula 3(hN·lN + hB·lB)/2, applied to the Wulff figure, gives 2√3·g²·(1 − 3·xi²). -/
theorem wulff_hexagon_area_eq (g xi : ℝ) (hg : 0 < g) (hxi : 0 < xi) :
    3 * (g * (1 - xi) * (2 * (2 * (g * (1 + xi)) - g * (1 - xi)) / √3) + g * (1 + xi) * (2 * (2 * (g * (1 - xi)) - g * (1 + xi)) / √3)) / 2 = 2 * √3 * g ^ 2 * (1 - 3 * xi ^ 2) := by
  field_simp
  rw [Real.sq_sqrt (by positivity)]
  ring

end WulffShapeOfABoronNitride
